import Mathlib

/-!
# Density of states and static charge response of a metal with contact repulsion

Consider a uniform paramagnetic metal at zero temperature with one parabolic band and a contact repulsion I > 0, with ħ = 1. The self-energy is truncated at first-order exchange. In the theorems, mq is the band mass and en is the Fermi energy, so k_F = √(2·mq·en) is the Fermi wave number and k_F³/(6π²) is the electron density per spin. N denotes the density of states at the Fermi level per spin and volume, and x is the dimensionless product I·N, with x < 1 in the model. In the static, long-wavelength limit, Hedin's vertex equation gives the Stoner factor γ₀ = 1/(1 − x). A weak potential b acting equally on both spins changes the total density by δn = −2N·γ₀·(b + I·δn), where I·δn is the Hartree feedback. Relative to the free-electron response −2N·b, the charge response is therefore γ₀/(1 + 2x·γ₀).
-/

open Real

namespace DensityOfStatesAndStaticCharge

/-- For positive band mass and Fermi energy, the derivative of the density per spin k_F³/(6π²) with respect to the Fermi energy equals mq·k_F/(2π²), the density of states N. -/
theorem deriv_density_per_spin_wrt_fermi_energy (mq en : ℝ) (hmq : 0 < mq) (hen : 0 < en) :
    deriv (fun en ↦ (√(2 * mq * en)) ^ 3 / (6 * π ^ 2)) en = mq * √(2 * mq * en) / (2 * π ^ 2) := by
  have hder : HasDerivAt (fun en ↦ (√(2 * mq * en)) ^ 3 / (6 * π ^ 2)) _ en :=
    ((((hasDerivAt_id' _).const_mul (2 * mq)).sqrt (by positivity)).fun_pow 3).div_const (6 * π ^ 2)
  rw [hder.deriv]
  field_simp
  ring

/-- For x > 0 and nonzero denominators, the Stoner factor 1/(1 − x) divided by the Hartree feedback denominator 1 + 2x/(1 − x) equals 1/(1 + x). -/
theorem charge_response_factor_eq_inv_one_add_coupling (x : ℝ) (hx : 0 < x) (hne : 1 + 2 * x / (1 - x) ≠ 0) (hne1 : 1 - x ≠ 0) :
    1 / (1 - x) / (1 + 2 * x / (1 - x)) = 1 / (1 + x) := by
  grind

end DensityOfStatesAndStaticCharge
